import Mathlib

/-!
# Quarks of an atomic shell: character identities for the f and d shells

The states of all configurations l^N of an atomic shell form four spin-up/spin-down number-parity sectors, each a product of four "quarks", spinors of SO(2l+1) with dimension 2^l. The characters below are taken as given.

For the f shell, the eight-state quark is the vector representation of SO(8), whose 28 generators transform as its antisymmetric square. Under G₂ the quark is a singlet plus the 7-dimensional representation (10). The positive variables y and w are the exponentials of the short and long simple roots of G₂; ch7 and ch14 are the characters of (10) and of the 14-dimensional adjoint (11).

For the d shell, the power of z > 0 records the orbital projection M. A quark has angular momentum 3/2 and character χ(z) = z^(3/2) + z^(1/2) + z^(−1/2) + z^(−3/2), and q4 = z⁶χ(z)⁴. Electron states are counted by ∏(1 + z^m)² over m = −2,…,2.
-/

open Real

namespace QuarksOfAnAtomicShellCharacter

/-- The G₂ character of the antisymmetric square of the f-shell quark, [(ch7(y, w) + 1)² − (ch7(y², w²) + 1)]/2, equals ch14 + 2·ch7. This is the character form of 28 = (11) + 2(10). -/
theorem f_quark_antisymmetric_square_character_eq_ch14_add_two_ch7 (y w ch7 ch14 : ℝ) (hy : 0 < y) (hw : 0 < w)
    (ech7 : ch7 = 1 + y + 1 / y + y * w + 1 / (y * w) + y ^ 2 * w + 1 / (y ^ 2 * w))
    (ech14 : ch14 = ch7 + 1 + w + 1 / w + y ^ 3 * w + 1 / (y ^ 3 * w) + y ^ 3 * w ^ 2 + 1 / (y ^ 3 * w ^ 2)) :
    ((ch7 + 1) ^ 2 - (1 + y ^ 2 + 1 / y ^ 2 + y ^ 2 * w ^ 2 + 1 / (y ^ 2 * w ^ 2) + (y ^ 2) ^ 2 * w ^ 2 + 1 / ((y ^ 2) ^ 2 * w ^ 2) + 1)) / 2 = ch14 + 2 * ch7 := by
  subst ech14 ech7
  field_simp
  ring

/-- The generating function ∏(1 + z^m)² of the d-shell states of all electron numbers equals four times the four-quark character χ(z)⁴, with both sides multiplied by z⁶. -/
theorem d_shell_generating_function_eq_four_times_four_quark_character (z q4 : ℝ) (hz : 0 < z) (eq4 : q4 = (1 + z + z ^ 2 + z ^ 3) ^ 4) :
    ((z ^ 2 + 1) * (z + 1) * (1 + 1) * (1 + 1 * z) * (1 + 1 * z ^ 2)) ^ 2 = 4 * q4 := by
  subst eq4
  ring

end QuarksOfAnAtomicShellCharacter
